import Mathlib

/-!
# Apparent activation energy of silicon regrowth with reverse jumps

Amorphous silicon regrows at a planar interface with its crystal at fixed pressure and interface temperature T. All differences are amorphous minus crystal, per rearrangement. At the reference temperature T1 the enthalpy and entropy differences are H1 and S1; the heat capacity difference C is constant, and Hm is the enthalpy difference at T.

Forward and reverse jumps share one saddle state, and the net velocity is proportional to the forward rate minus the reverse rate. Eb is the enthalpy barrier of the forward jump, taken as independent of temperature, Hr the enthalpy difference at the temperature considered, and x the free energy difference divided by kT, with k the Boltzmann constant. The apparent activation energy is the negative slope of the logarithm of the velocity against 1/(kT).
-/

open Real

namespace ApparentActivationEnergyOfSiliconRegrowth

/-- For a constant heat capacity difference, −T² times the temperature derivative of the free energy difference divided by T equals the enthalpy difference at T. -/
theorem gibbs_helmholtz_of_constant_heat_capacity_difference (T T1 H1 S1 C Hm : ℝ) (hT : 0 < T) (hT1 : 0 < T1) (hH1 : 0 < H1) (hS1 : 0 < S1)
    (hC : 0 < C) (eHm : Hm = H1 + C * (T - T1)) :
    (-T ^ 2) * deriv (fun T ↦ (H1 + C * (T - T1) - T * (S1 + C * log (T / T1))) / T) T = Hm := by
  subst eHm
  have hder : HasDerivAt (fun T ↦ (H1 + C * (T - T1) - T * (S1 + C * log (T / T1))) / T) _ T :=
    (((((hasDerivAt_id' _).sub_const T1).const_mul C).const_add H1).fun_sub ((hasDerivAt_id' _).fun_mul (((((hasDerivAt_id' _).div_const T1).log (by positivity)).const_mul C).const_add S1))).fun_div (hasDerivAt_id' _) (by positivity)
  rw [hder.deriv]
  field_simp
  ring

/-- The forward slope energy Eb with weight 1/(1 − exp(−x)), minus the reverse slope energy Eb + Hr with weight 1/(exp(x) − 1), equals the forward barrier less Hr/(exp(x) − 1). -/
theorem weighted_slope_energies_eq_barrier_sub_correction (Eb Hr x : ℝ) (hEb : 0 < Eb) (hHr : 0 < Hr) (hx : 0 < x) (hne : 1 - exp (-x) ≠ 0)
    (hne1 : exp x - 1 ≠ 0) :
    Eb / (1 - exp (-x)) - (Eb + Hr) / (exp x - 1) = Eb - Hr / (exp x - 1) := by
  simp only [Real.exp_add, Real.exp_sub, Real.exp_neg]
  field_simp
  ring

end ApparentActivationEnergyOfSiliconRegrowth
